import Mathlib

/-!
# Field and inverse-temperature slopes of the logarithm of the half-conversion cycle number in a ferroelectric film

Identical nonpolar regions of a ferroelectric film convert irreversibly, by thermal activation, into one of two polar variants. The two paths have the same attempt rate ν, the same zero-field barrier W and opposite saddle-point dipole components ±μ along the field axis. Each cycle consists of a pulse of field +E and one of field −E, both of width t_p. Half of the regions have converted after N½ = ln 2 · exp(W/(k_BT)) / (4νt_p cosh(μE/(k_BT))) cycles. W, μ and ν depend on neither field nor temperature.

In the first theorem, z is the field amplitude E, b is μ/(k_BT), w is W/(k_BT) and g is νt_p. In the second, b is the inverse temperature 1/(k_BT), w is the barrier W and m is the energy μE; the function there is ln N½ without its constant term ln(ln 2/(4νt_p)).
-/

open Real

namespace FieldAndInverseTemperatureSlopesOf

/-- The derivative of ln N½ with respect to the field amplitude E is −(μ/(k_BT)) tanh(μE/(k_BT)). -/
theorem log_half_conversion_cycles_field_slope (b z w g : ℝ) (hb : 0 < b) (hz : 0 < z) (hw : 0 < w) (hg : 0 < g) :
    deriv (fun z ↦ log (log 2 * exp w / (4 * g * cosh (b * z)))) z = (-b) * tanh (b * z) := by
  have hder : HasDerivAt (fun z ↦ log (log 2 * exp w / (4 * g * cosh (b * z)))) _ z :=
    ((hasDerivAt_const _ (log 2 * exp w)).fun_div (((hasDerivAt_id' _).const_mul b).cosh.const_mul (4 * g)) (by positivity)).log (by positivity)
  rw [hder.deriv]
  simp only [Real.sinh_eq, Real.cosh_eq, Real.tanh_eq_sinh_div_cosh]
  field_simp
  ring

/-- The derivative of W/(k_BT) − ln cosh(μE/(k_BT)), which is ln N½ up to a constant, with respect to 1/(k_BT) is W − μE tanh(μE/(k_BT)). -/
theorem log_half_conversion_cycles_inverse_temperature_slope (b w m : ℝ) (hb : 0 < b) (hw : 0 < w) (hm : 0 < m) :
    deriv (fun b ↦ b * w - log (cosh (b * m))) b = w - m * tanh (b * m) := by
  have hder : HasDerivAt (fun b ↦ b * w - log (cosh (b * m))) _ b :=
    ((hasDerivAt_id' _).mul_const w).fun_sub (((hasDerivAt_id' _).mul_const m).cosh.log (by positivity))
  rw [hder.deriv]
  rw [Real.tanh_eq_sinh_div_cosh]
  field_simp

end FieldAndInverseTemperatureSlopesOf
